import Mathlib

/-!
# Sensitivity of the Casimir attraction to temperature and gap width at low temperature

Two parallel, uncharged plates at equal potential face each other across a vacuum gap of width a. They are ideal mirrors, wide enough to count as infinite, and in equilibrium with their surroundings at temperature T. For kT ≪ ħc/(2a), the attraction per area is taken as |P| = π²ħc/(240a⁴) · (1 + τ⁴/3), with τ = 2akT/(ħc); exponentially small terms are dropped.

In the theorems, d is the gap width a and th is the scaled temperature 2kT/(ħc), an inverse length, so d · th = τ. Both are numbers in matching units. The expression inside the logarithm is |P| divided by the constant π²ħc/240, which does not affect the derivatives.
-/

open Real

namespace SensitivityOfTheCasimirAttractionTo

/-- For the low-temperature pressure law, the logarithmic derivative of the attraction with respect to temperature at fixed gap width, ∂ln|P|/∂ln T, is 4τ⁴/(3 + τ⁴). -/
theorem temperature_exponent_of_low_temperature_casimir_attraction (d th : ℝ) (hd : 0 < d) (hth : 0 < th) :
    th * deriv (fun th ↦ log (1 / d ^ 4 * (1 + (d * th) ^ 4 / 3))) th = 4 * (d * th) ^ 4 / (3 + (d * th) ^ 4) := by
  have hder : HasDerivAt (fun th ↦ log (1 / d ^ 4 * (1 + (d * th) ^ 4 / 3))) _ th :=
    ((((((hasDerivAt_id' _).const_mul d).fun_pow 4).div_const 3).const_add 1).const_mul (1 / d ^ 4)).log (by positivity)
  rw [hder.deriv]
  field_simp
  ring

/-- For the low-temperature pressure law, the logarithmic derivative of the attraction with respect to gap width at fixed temperature, ∂ln|P|/∂ln a, is −12/(3 + τ⁴). -/
theorem gap_exponent_of_low_temperature_casimir_attraction (d th : ℝ) (hd : 0 < d) (hth : 0 < th) :
    d * deriv (fun d ↦ log (1 / d ^ 4 * (1 + (d * th) ^ 4 / 3))) d = (-12) / (3 + (d * th) ^ 4) := by
  have hder : HasDerivAt (fun d ↦ log (1 / d ^ 4 * (1 + (d * th) ^ 4 / 3))) _ d :=
    (((hasDerivAt_const _ 1).fun_div ((hasDerivAt_id' _).fun_pow 4) (by positivity)).fun_mul (((((hasDerivAt_id' _).mul_const th).fun_pow 4).div_const 3).const_add 1)).log (by positivity)
  rw [hder.deriv]
  field_simp
  ring

end SensitivityOfTheCasimirAttractionTo
